import Mathlib

/-!
# Ion capture and the D₃⁺/D₂⁺ ratio in a deuterium discharge

In a D₂ discharge between parallel plates with gap L, D₃⁺ forms by D₂⁺ + D₂ → D₃⁺ + D and is lost only at the plates. Every capture by the polarisation potential −Cp/x⁴ counts as a reaction. Here x is the ion–molecule distance and Cp = αq²/(8πε₀), with polarisability volume α and ion charge q. At collision energy Ek and impact parameter b, the effective radial potential is Ek·b²/x² − Cp/x⁴.

The steady-state D₃⁺/D₂⁺ density ratio is r = kn/w, with rate coefficient k, gas density n and D₃⁺ wall loss frequency w = 2hu/L, where u is the Bohm speed. The edge-to-bulk density ratio h is assumed proportional to 1/√(3+s). Here s = σnL/2 is half the gap divided by the ion mean free path, with constant collision cross section σ. At fixed electron temperature, r is then proportional to s√(3+s).
-/

open Real

namespace IonCaptureAndTheDD

/-- For positive b, Ek and Cp, the derivative of the effective potential Ek·b²/x² − Cp/x⁴ with respect to the distance x vanishes at x = √(2Cp/(Ek·b²)). -/
theorem effective_potential_stationary_point (b Ek Cp : ℝ) (hb : 0 < b) (hEk : 0 < Ek) (hCp : 0 < Cp) :
    deriv (fun x ↦ Ek * b ^ 2 / x ^ 2 - Cp / x ^ 4) (√(2 * Cp / (Ek * b ^ 2))) = 0 := by
  have hder : HasDerivAt (fun x ↦ Ek * b ^ 2 / x ^ 2 - Cp / x ^ 4) _ (√(2 * Cp / (Ek * b ^ 2))) :=
    ((hasDerivAt_const _ (Ek * b ^ 2)).fun_div ((hasDerivAt_id' _).fun_pow 2) (by positivity)).fun_sub ((hasDerivAt_const _ Cp).fun_div ((hasDerivAt_id' _).fun_pow 4) (by positivity))
  rw [hder.deriv]
  grind

/-- For s > 0, the local exponent of s√(3+s), to which the ion ratio is proportional, is s · d/ds ln(s√(3+s)) = 1 + s/(2(3+s)). -/
theorem ion_ratio_local_exponent (s : ℝ) (hs : 0 < s) :
    s * deriv (fun s ↦ log (s * √(3 + s))) s = 1 + s / (2 * (3 + s)) := by
  have hder : HasDerivAt (fun s ↦ log (s * √(3 + s))) _ s :=
    ((hasDerivAt_id' _).fun_mul (((hasDerivAt_id' _).const_add 3).sqrt (by positivity))).log (by positivity)
  rw [hder.deriv]
  grind

end IonCaptureAndTheDD
